import Mathlib

/-!
# Ring coupled-cluster amplitudes and mode frequencies of two coupled dipoles

Two sodium atoms are modelled as isotropic harmonic oscillators of frequency ω₀ coupled by the dipole interaction, in atomic units. In each Cartesian direction, the sum and difference of the two atomic excitations have couplings κ = ±k, where k is the interatomic matrix element. For one such mode, y = 2κ/ω₀ is the dimensionless coupling, and the random-phase approximation gives the frequency Ω = ω₀√(1 + y). The theorems take y > 0.

In direct ring coupled-cluster doubles theory, the mode's amplitude t solves κ + 2(ω₀ + κ)t + κt² = 0, whose two roots have product 1. The symbol tf denotes the root (ω₀ − Ω)/(ω₀ + Ω) = (1 − √(1 + y))/(1 + √(1 + y)), which gives a normalizable state; the other root, 1/tf, is rejected. The coupled-cluster excitation energy is ω₀ + κ + κt, or 1 + y/2 + yt/2 in units of ω₀.
-/

open Real

namespace RingCoupledClusterAmplitudesAndMode

/-- For y > 0, the excitation energy expression 1 + y/2 + yt/2 at the amplitude t = tf equals √(1 + y), the mode frequency in units of ω₀. -/
theorem normalizable_amplitude_gives_positive_frequency (y tf : ℝ) (hy : 0 < y) (etf : tf = (1 - √(1 + y)) / (1 + √(1 + y))) :
    1 + y / 2 + y * tf / 2 = √(1 + y) := by
  subst etf
  grind

/-- For y > 0 and tf nonzero, the excitation energy expression 1 + y/2 + yt/2 at the reciprocal amplitude t = 1/tf equals −√(1 + y), minus the mode frequency in units of ω₀. -/
theorem rejected_amplitude_gives_negative_frequency (y tf : ℝ) (hy : 0 < y) (hne : 2 * tf ≠ 0) (etf : tf = (1 - √(1 + y)) / (1 + √(1 + y))) :
    1 + y / 2 + y / (2 * tf) = -√(1 + y) := by
  subst etf
  grind

end RingCoupledClusterAmplitudesAndMode
